import Mathlib

/-!
# Angular dependence of the sputter yield in a two-layer model

An ion travels in a straight line, with constant cross-sections, into a flat target of independently and randomly placed atoms of number density n. In an outer layer of thickness a, a collision with cross-section σᵣ returns the ion to the vacuum and ejects nothing. In an inner layer, each collision ejects a fixed mean number of atoms, which escape freely, and the ion continues on its line. Deeper down, no atoms are ejected.

The variable x = 1/cos θ is the factor by which the path through each layer lengthens when the beam makes an angle θ with the surface normal. The parameter s = nσᵣa is the mean number of atoms in the ion's collision tube through the outer layer at normal incidence. The sputter yield (atoms ejected per ion), divided by its value at normal incidence, is then x·exp(−s(x − 1)).
-/

open Real

namespace AngularDependenceOfTheSputterYield

/-- For positive x and s, the derivative of the relative sputter yield x·exp(−s(x − 1)) with respect to the path factor x is (1 − s·x)·exp(−s(x − 1)). -/
theorem relative_yield_deriv_wrt_path_factor (x s : ℝ) (hx : 0 < x) (hs : 0 < s) :
    deriv (fun x ↦ x * exp ((-s) * (x - 1))) x = (1 - s * x) * exp ((-s) * (x - 1)) := by
  have hder : HasDerivAt (fun x ↦ x * exp ((-s) * (x - 1))) _ x :=
    (hasDerivAt_id' _).fun_mul (((hasDerivAt_id' _).sub_const 1).const_mul (-s)).exp
  rw [hder.deriv]
  ring

/-- For positive s, the relative sputter yield x·exp(−s(x − 1)) takes the value exp(s − 1)/s at x = 1/s. -/
theorem relative_yield_at_path_factor_one_div_s (s : ℝ) (hs : 0 < s) :
    1 / s * exp ((-s) * (1 / s - 1)) = exp (s - 1) / s := by
  field_simp
  ring

end AngularDependenceOfTheSputterYield
